import Mathlib

/-!
# Derivatives of the Fermi–Dirac occupation of free electrons

Consider non-interacting electrons in the grand canonical ensemble at temperature T and chemical potential μ. The orbitals are plane waves of wave number k and energy ε = ħ²k²/(2m), where m is the electron mass. With k_F the Fermi wave number, E_F = ħ²k_F²/(2m) the Fermi energy and k_B Boltzmann's constant, the theorems use three dimensionless variables, all assumed positive: u = ε/E_F = k²/k_F² is the reduced orbital energy, y = μ/E_F the reduced chemical potential, and t = k_BT/E_F the reduced temperature. The mean occupation of an orbital is taken to be the Fermi–Dirac function f = 1/(exp((u − y)/t) + 1). Since an orbital is either empty or filled, f(1 − f) is the variance of its occupation. The theorems express this product through the derivatives of f with respect to y and to u.
-/

open Real

namespace DerivativesOfTheFermiDiracOccupation

/-- At fixed reduced energy u and reduced temperature t, the derivative of the Fermi–Dirac occupation f with respect to the reduced chemical potential y satisfies t ∂f/∂y = f(1 − f). -/
theorem fermi_occupation_deriv_chemical_potential (y t u : ℝ) (hy : 0 < y) (ht : 0 < t) (hu : 0 < u) :
    t * deriv (fun y ↦ 1 / (exp ((u - y) / t) + 1)) y = 1 / (exp ((u - y) / t) + 1) * (1 - 1 / (exp ((u - y) / t) + 1)) := by
  have hder : HasDerivAt (fun y ↦ 1 / (exp ((u - y) / t) + 1)) _ y :=
    (hasDerivAt_const _ 1).fun_div ((((hasDerivAt_id' _).const_sub u).div_const t).exp.add_const 1) (by positivity)
  rw [hder.deriv]
  field_simp
  ring

/-- At fixed reduced chemical potential y and reduced temperature t, the derivative of the Fermi–Dirac occupation f with respect to the reduced energy u satisfies −t ∂f/∂u = f(1 − f). -/
theorem fermi_occupation_deriv_energy (y t u : ℝ) (hy : 0 < y) (ht : 0 < t) (hu : 0 < u) :
    (-t) * deriv (fun u ↦ 1 / (exp ((u - y) / t) + 1)) u = 1 / (exp ((u - y) / t) + 1) * (1 - 1 / (exp ((u - y) / t) + 1)) := by
  have hder : HasDerivAt (fun u ↦ 1 / (exp ((u - y) / t) + 1)) _ u :=
    (hasDerivAt_const _ 1).fun_div ((((hasDerivAt_id' _).sub_const y).div_const t).exp.add_const 1) (by positivity)
  rw [hder.deriv]
  field_simp
  ring

end DerivativesOfTheFermiDiracOccupation
